import Mathlib

/-!
# Nitrogen coverage of the silicon–oxide interface under NO incorporation and removal by atomic oxygen

The interface between silicon and its thermal oxide has a fixed number of equivalent, independent sites, each free or holding one nitrogen atom. NO fills a free site at the rate u = a·p_NO, and atomic oxygen empties a filled site at the rate v = r·p_O. The partial pressures p_NO and p_O and the coefficients a and r are constant in time. The coverage θ, the expected fraction of filled sites, then obeys the rate equation dθ/dt = u(1 − θ) − vθ, with steady coverage u/(u + v).

In the theorems, u and v are these rates per site, t is the time, q is the initial coverage θ(0), and thq is the coverage θ(t) at time t. The variables u, v, q and t are taken to be positive.
-/

open Real

namespace NitrogenCoverageOfTheSiliconOxide

/-- The coverage θ(t) = u/(u + v) + (q − u/(u + v))·exp(−(u + v)t) satisfies dθ/dt = u(1 − θ) − vθ at every time t > 0. -/
theorem exponential_relaxation_solves_coverage_rate_equation (u v t q thq : ℝ) (hu : 0 < u) (hv : 0 < v) (ht : 0 < t) (hq : 0 < q)
    (ethq : thq = u / (u + v) + (q - u / (u + v)) * exp ((-(u + v)) * t)) :
    deriv (fun t ↦ u / (u + v) + (q - u / (u + v)) * exp ((-(u + v)) * t)) t = u * (1 - thq) - v * thq := by
  subst ethq
  have hder : HasDerivAt (fun t ↦ u / (u + v) + (q - u / (u + v)) * exp ((-(u + v)) * t)) _ t :=
    (((hasDerivAt_id' _).const_mul (-(u + v))).exp.const_mul (q - u / (u + v))).const_add (u / (u + v))
  rw [hder.deriv]
  field_simp
  ring

/-- At t = 0, the coverage u/(u + v) + (q − u/(u + v))·exp(−(u + v)t) equals q. -/
theorem exponential_relaxation_starts_at_initial_coverage (u v q : ℝ) (hu : 0 < u) (hv : 0 < v) (hq : 0 < q) :
    u / (u + v) + (q - u / (u + v)) * exp ((-(u + v)) * 0) = q := by
  norm_num

/-- At fixed filling rate u, the derivative of the steady coverage u/(u + v) with respect to the removal rate v is −u/(u + v)². -/
theorem steady_coverage_derivative_in_removal_rate (u v : ℝ) (hu : 0 < u) (hv : 0 < v) :
    deriv (fun v ↦ u / (u + v)) v = (-u) / (u + v) ^ 2 := by
  have hder : HasDerivAt (fun v ↦ u / (u + v)) _ v :=
    (hasDerivAt_const _ u).fun_div ((hasDerivAt_id' _).const_add u) (by positivity)
  rw [hder.deriv]
  ring

/-- At fixed removal rate v, the derivative of the steady coverage u/(u + v) with respect to the filling rate u is v/(u + v)². -/
theorem steady_coverage_derivative_in_filling_rate (u v : ℝ) (hu : 0 < u) (hv : 0 < v) :
    deriv (fun u ↦ u / (u + v)) u = v / (u + v) ^ 2 := by
  have hder : HasDerivAt (fun u ↦ u / (u + v)) _ u :=
    (hasDerivAt_id' _).fun_div ((hasDerivAt_id' _).add_const v) (by positivity)
  rw [hder.deriv]
  ring

end NitrogenCoverageOfTheSiliconOxide
